import Mathlib

/-!
# Condensed yield of ammonium halide from a gas with unequal amounts of NH₃ and HX

Ammonia and a hydrogen halide in an inert carrier form a pure solid: NH₃(g) + HX(g) ⇌ NH₄X(s). The gas is ideal, at constant temperature and total pressure P, and reaches equilibrium.

In the first theorem, a+1 and b+1 are the initial amounts of NH₃ and HX, w is the carrier amount and y the amount condensed; na, nb and nt are the remaining amounts of NH₃, HX and total gas.

In the others, a and b are the initial partial pressures of NH₃ and HX, and q is the equilibrium product of their partial pressures over the solid. The yield xg is moles of solid per mole of incoming gas, times P. For a dilute stream with ab > q, it is the lower root of (a−xg)(b−xg) = q, namely xg = (a+b−sg)/2, where sg = √((a−b)²+4q).
-/

open Real

namespace CondensedYieldOfAmmoniumHalideFrom

/-- The derivative of ln(na·nb/nt²), the logarithm of the product of the NH₃ and HX mole fractions, with respect to the condensed amount y is 4/nt − 1/na − 1/nb. -/
theorem deriv_log_mole_fraction_product_wrt_condensed_amount (a b w y na nb nt : ℝ) (ha : 0 < a) (hb : 0 < b) (hw : 0 < w) (hy : 0 < y)
    (hne : (a + 1 - y + (b + 1 - y) + w) ^ 2 ≠ 0) (hne1 : nt ≠ 0) (hne2 : na ≠ 0)
    (hne3 : nb ≠ 0) (ena : na = a + 1 - y) (enb : nb = b + 1 - y) (ent : nt = na + nb + w) :
    deriv (fun y ↦ log ((a + 1 - y) * (b + 1 - y) / (a + 1 - y + (b + 1 - y) + w) ^ 2)) y = 4 / nt - 1 / na - 1 / nb := by
  subst ent enb ena
  have hder : HasDerivAt (fun y ↦ log ((a + 1 - y) * (b + 1 - y) / (a + 1 - y + (b + 1 - y) + w) ^ 2)) _ y :=
    ((((hasDerivAt_id' _).const_sub (a + 1)).fun_mul ((hasDerivAt_id' _).const_sub (b + 1))).fun_div (((((hasDerivAt_id' _).const_sub (a + 1)).fun_add ((hasDerivAt_id' _).const_sub (b + 1))).add_const w).fun_pow 2) hne).log (by positivity)
  rw [hder.deriv]
  field_simp
  ring

/-- At fixed b and q, the derivative of the dilute yield formula with respect to the initial NH₃ pressure a is the residual HX pressure b − xg divided by the sum of the two residual pressures, a + b − 2·xg. -/
theorem deriv_yield_wrt_ammonia_pressure (a b q sg xg : ℝ) (ha : 0 < a) (hb : 0 < b) (hq : 0 < q) (hne : a + b - 2 * xg ≠ 0)
    (esg : sg = √((a - b) ^ 2 + 4 * q)) (exg : xg = (a + b - sg) / 2) :
    deriv (fun a ↦ (a + b - √((a - b) ^ 2 + 4 * q)) / 2) a = (b - xg) / (a + b - 2 * xg) := by
  subst exg esg
  have hder : HasDerivAt (fun a ↦ (a + b - √((a - b) ^ 2 + 4 * q)) / 2) _ a :=
    (((hasDerivAt_id' _).add_const b).fun_sub (((((hasDerivAt_id' _).sub_const b).fun_pow 2).add_const (4 * q)).sqrt (by positivity))).div_const 2
  rw [hder.deriv]
  grind

/-- At fixed a and q, the derivative of the dilute yield formula with respect to the initial HX pressure b is the residual NH₃ pressure a − xg divided by the sum of the two residual pressures, a + b − 2·xg. -/
theorem deriv_yield_wrt_hydrogen_halide_pressure (a b q sg xg : ℝ) (ha : 0 < a) (hb : 0 < b) (hq : 0 < q) (hne : a + b - 2 * xg ≠ 0)
    (esg : sg = √((a - b) ^ 2 + 4 * q)) (exg : xg = (a + b - sg) / 2) :
    deriv (fun b ↦ (a + b - √((a - b) ^ 2 + 4 * q)) / 2) b = (a - xg) / (a + b - 2 * xg) := by
  subst exg esg
  have hder : HasDerivAt (fun b ↦ (a + b - √((a - b) ^ 2 + 4 * q)) / 2) _ b :=
    (((hasDerivAt_id' _).const_add a).fun_sub (((((hasDerivAt_id' _).const_sub a).fun_pow 2).add_const (4 * q)).sqrt (by positivity))).div_const 2
  rw [hder.deriv]
  grind

/-- At fixed initial pressures a and b, the derivative of the dilute yield formula with respect to the equilibrium product q is −1/sg. -/
theorem deriv_yield_wrt_equilibrium_product (a b q sg : ℝ) (ha : 0 < a) (hb : 0 < b) (hq : 0 < q) (hne : sg ≠ 0)
    (esg : sg = √((a - b) ^ 2 + 4 * q)) :
    deriv (fun q ↦ (a + b - √((a - b) ^ 2 + 4 * q)) / 2) q = (-1) / sg := by
  subst esg
  have hder : HasDerivAt (fun q ↦ (a + b - √((a - b) ^ 2 + 4 * q)) / 2) _ q :=
    (((((hasDerivAt_id' _).const_mul 4).const_add ((a - b) ^ 2)).sqrt (by positivity)).const_sub (a + b)).div_const 2
  rw [hder.deriv]
  ring

end CondensedYieldOfAmmoniumHalideFrom
